import Mathlib

/-!
# Exchange couplings of an Ir⁴⁺–Ir⁴⁺ bond from its four lowest levels

Two Ir⁴⁺ ions in ideal edge-sharing octahedra each hold one t₂g hole in the spin-orbit doublet, a pseudospin S. The hole hoppings are p (yz–yz and xz–xz), q (yz–xz) and r (xy–xy); y1, y2 and r are the eigenvalues of the hopping matrix, yt their sum and yq the sum of their squares. Two holes on one ion cost ga = U − 3J_H, gb = U − J_H or gs = U + 2J_H, so (gb − ga)/2 is Hund's coupling J_H. The premises are the second-order energies, without spin-orbit splitting in the denominators: Fs for the pseudospin singlet and F1, F2, F3 for the triplets of the axes x+y, y−x and z. The couplings belong to H = J S₁·S₂ + K S₁ᶻS₂ᶻ + Γ(S₁ˣS₂ʸ + S₁ʸS₂ˣ), where J = F3 − Fs, K = F1 + F2 − 2·F3 and Γ = F2 − F1.
-/

open Real

namespace ExchangeCouplingsOfAnIrIr

/-- The given triplet energies yield the Kitaev coupling K = 8J_H[(p − r)² − 3q²]/(9·ga·gb). -/
theorem kitaev_coupling_from_triplet_levels (p q r ga gb y1 y2 F1 F2 F3 : ℝ) (hga : 0 < ga) (hgb : 0 < gb) (ey1 : y1 = p + q)
    (ey2 : y2 = p - q)
    (eF1 : F1 = (-(2 / 9)) * (((y1 - y2) ^ 2 + (y1 - r) ^ 2) / ga + (y2 - r) ^ 2 / gb))
    (eF2 : F2 = (-(2 / 9)) * (((y2 - y1) ^ 2 + (y2 - r) ^ 2) / ga + (y1 - r) ^ 2 / gb))
    (eF3 : F3 = (-(2 / 9)) * (((r - y1) ^ 2 + (r - y2) ^ 2) / ga + (y1 - y2) ^ 2 / gb)) :
    F1 + F2 - 2 * F3 = 8 / 9 * ((gb - ga) / 2) * ((p - r) ^ 2 - 3 * q ^ 2) / (ga * gb) := by
  subst eF3 eF2 eF1 ey2 ey1
  field_simp
  ring

/-- The given triplet energies yield the symmetric off-diagonal coupling Γ = 16J_H·q(p − r)/(9·ga·gb). -/
theorem gamma_coupling_from_triplet_levels (p q r ga gb y1 y2 F1 F2 : ℝ) (hga : 0 < ga) (hgb : 0 < gb) (ey1 : y1 = p + q)
    (ey2 : y2 = p - q)
    (eF1 : F1 = (-(2 / 9)) * (((y1 - y2) ^ 2 + (y1 - r) ^ 2) / ga + (y2 - r) ^ 2 / gb))
    (eF2 : F2 = (-(2 / 9)) * (((y2 - y1) ^ 2 + (y2 - r) ^ 2) / ga + (y1 - r) ^ 2 / gb)) :
    F2 - F1 = 16 / 9 * ((gb - ga) / 2) * q * (p - r) / (ga * gb) := by
  subst eF2 eF1 ey2 ey1
  field_simp
  ring

/-- The given energies of the singlet and the z triplet yield the Heisenberg coupling J as a sum of three terms, one for each pair energy ga, gb and gs. The hopping q between yz and xz drops out. -/
theorem heisenberg_coupling_from_singlet_and_triplet_levels (p q r ga gb gs y1 y2 F3 yq yt Fs : ℝ) (hga : 0 < ga) (hgb : 0 < gb) (hgs : 0 < gs)
    (ey1 : y1 = p + q) (ey2 : y2 = p - q)
    (eF3 : F3 = (-(2 / 9)) * (((r - y1) ^ 2 + (r - y2) ^ 2) / ga + (y1 - y2) ^ 2 / gb))
    (eyq : yq = y1 ^ 2 + y2 ^ 2 + r ^ 2) (eyt : yt = 2 * p + r)
    (eFs : Fs = (-(2 / 9)) * ((yq + yt ^ 2) / ga + (2 * yq - 2 / 3 * yt ^ 2) / gb + 2 / 3 * yt ^ 2 / gs)) :
    F3 - Fs = 4 / 27 * (6 * p * (p + 2 * r) / ga + 2 * (p - r) ^ 2 / gb + (2 * p + r) ^ 2 / gs) := by
  subst eFs eyt eyq eF3 ey2 ey1
  ring

end ExchangeCouplingsOfAnIrIr
